import Mathlib

/-!
# Finite-rate caloric cooler with leaking heat switches

A magnetocaloric plate of constant heat capacity C is cycled periodically between a cold and a hot reservoir whose temperatures differ by the span s. Instantaneous magnetisation warms it by d, small compared with the absolute temperature; demagnetisation cools it by d. The contact to the hot side is closed in the magnetised half, that to the cold side in the equally long demagnetised half. Closed contacts have conductance kn, open ones kf.

The plate temperature lies u above the mean reservoir temperature in the magnetised half and u below it in the other. Time since the start of a half is y and the length of a half is w, both in units of C/(kn + kf). The conductance contrast (kn − kf)/(kn + kf) is p, or rho in the last theorem. The cycle-rate factor g stands for tanh(w/2)/(w/2).
-/

open Real

namespace FiniteRateCaloricCoolerWithLeaking

/-- The exponential profile of the plate's temperature deviation u satisfies the relaxation equation du/dy = p·s/2 − u. -/
theorem plate_temperature_deviation_relaxation (kn kf d s y w p u : ℝ) (hkn : 0 < kn) (hkf : 0 < kf) (hd : 0 < d) (hs : 0 < s)
    (hy : 0 < y) (hw : 0 < w) (ep : p = (kn - kf) / (kn + kf))
    (eu : u = p * s / 2 + (d - p * s) / (1 + exp (-w)) * exp (-y)) :
    deriv (fun y ↦ (kn - kf) / (kn + kf) * s / 2 + (d - (kn - kf) / (kn + kf) * s) / (1 + exp (-w)) * exp (-y)) y = p * s / 2 - u := by
  subst eu ep
  have hder : HasDerivAt (fun y ↦ (kn - kf) / (kn + kf) * s / 2 + (d - (kn - kf) / (kn + kf) * s) / (1 + exp (-w)) * exp (-y)) _ y :=
    ((hasDerivAt_id' _).fun_neg.exp.const_mul ((d - (kn - kf) / (kn + kf) * s) / (1 + exp (-w)))).const_add ((kn - kf) / (kn + kf) * s / 2)
  rw [hder.deriv]
  ring

/-- With (p·s + (d − p·s)·g)/2 as the mean of u over one half, the cycle-averaged cooling power equals (kn + kf)·(p·g·d − (1 − p² + p²·g)·s)/4. -/
theorem cooling_power_from_mean_deviation (kn kf d s g p : ℝ) (hkn : 0 < kn) (hkf : 0 < kf) (hd : 0 < d) (hs : 0 < s) (hg : 0 < g)
    (ep : p = (kn - kf) / (kn + kf)) :
    ((kn - kf) * (p * s + (d - p * s) * g) - (kn + kf) * s) / 4 = (kn + kf) * (p * g * d - (1 - p ^ 2 + p ^ 2 * g) * s) / 4 := by
  subst ep
  field_simp
  ring

/-- The span at zero cooling power, rho·g·d/(1 − rho² + rho²·g), has the derivative rho·(1 − rho²)·d/(1 − rho² + rho²·g)² with respect to g, where the denominator is nonzero. -/
theorem deriv_zero_cooling_span_wrt_rate_factor (d g rho : ℝ) (hd : 0 < d) (hg : 0 < g) (hrho : 0 < rho)
    (hne : 1 - rho ^ 2 + rho ^ 2 * g ≠ 0) (hne1 : (1 - rho ^ 2 + rho ^ 2 * g) ^ 2 ≠ 0) :
    deriv (fun g ↦ rho * g * d / (1 - rho ^ 2 + rho ^ 2 * g)) g = rho * (1 - rho ^ 2) * d / (1 - rho ^ 2 + rho ^ 2 * g) ^ 2 := by
  have hder : HasDerivAt (fun g ↦ rho * g * d / (1 - rho ^ 2 + rho ^ 2 * g)) _ g :=
    (((hasDerivAt_id' _).const_mul rho).mul_const d).fun_div (((hasDerivAt_id' _).const_mul (rho ^ 2)).const_add (1 - rho ^ 2)) hne
  rw [hder.deriv]
  ring

end FiniteRateCaloricCoolerWithLeaking
